import Mathlib

/-!
# Feed dependence of the equilibrium SiC yield with carbon as a second solid: derivatives of the reaction quotients

A closed system of ideal gas and pure solids has fixed temperature and reduced pressure q = P/P°. Per mole of reactants A and B fed, x is the amount of A and d that of diluent.

For a single reaction aA + bB → solid + zZ, with no Z fed, xi is the extent, Q the reaction quotient, and gA, gB, gn the amounts of A, B and all gas.

For SiC deposition, A is SiCl₄, B is CH₄, and two reactions occur:
SiCl₄ + CH₄ → SiC(s) + 4HCl (extent xi, quotient Q₁),
CH₄ → C(s) + 2H₂ (extent eta, quotient Q₂).
The amounts of SiCl₄, CH₄, H₂ and all gas are nA, nB, nH, nt; dH is the H₂ fed. With both solids present, equilibrium fixes Q₁ and Q₂, whose partial derivatives in xi, eta and x determine the yield slope dxi/dx.
-/

open Real

namespace FeedDependenceOfTheEquilibriumSic

/-- For the single reaction at fixed feed, the derivative of ln Q with respect to the extent xi is a²/gA + b²/gB + z²/(z·xi) − (z − a − b)²/gn, where z·xi is the amount of Z. -/
theorem single_reaction_log_quotient_deriv_extent (x xi a b z d q gA gB gn : ℝ) (hx : 0 < x) (hxi : 0 < xi) (ha : 0 < a) (hb : 0 < b)
    (hz : 0 < z) (hd : 0 < d) (hq : 0 < q) (hne : 1 + d + (z - a - b) * xi ≠ 0)
    (hne1 : gA ≠ 0) (hne2 : gB ≠ 0) (hne3 : gn ≠ 0) (egA : gA = x - a * xi)
    (egB : gB = 1 - x - b * xi) (egn : gn = 1 + d + (z - a - b) * xi) :
    deriv (fun xi ↦ z * log (z * xi) - a * log (x - a * xi) - b * log (1 - x - b * xi) + (z - a - b) * log (q / (1 + d + (z - a - b) * xi))) xi = a ^ 2 / gA + b ^ 2 / gB + z ^ 2 / (z * xi) - (z - a - b) ^ 2 / gn := by
  subst egn egB egA
  have hder : HasDerivAt (fun xi ↦ z * log (z * xi) - a * log (x - a * xi) - b * log (1 - x - b * xi) + (z - a - b) * log (q / (1 + d + (z - a - b) * xi))) _ xi :=
    ((((((hasDerivAt_id' _).const_mul z).log (by positivity)).const_mul z).fun_sub (((((hasDerivAt_id' _).const_mul a).const_sub x).log (by positivity)).const_mul a)).fun_sub (((((hasDerivAt_id' _).const_mul b).const_sub (1 - x)).log (by positivity)).const_mul b)).fun_add ((((hasDerivAt_const _ q).fun_div (((hasDerivAt_id' _).const_mul (z - a - b)).const_add (1 + d)) hne).log (by positivity)).const_mul (z - a - b))
  rw [hder.deriv]
  field_simp
  ring

/-- At fixed feed and carbon amount eta, the derivative of ln Q₁ with respect to the SiC amount xi is 4/xi + 1/nA + 1/nB − 4/nt. -/
theorem sic_log_quotient_deriv_sic_extent (x xi eta d q nA nB nt : ℝ) (hx : 0 < x) (hxi : 0 < xi) (heta : 0 < eta) (hd : 0 < d)
    (hq : 0 < q) (hne : nA ≠ 0) (hne1 : nB ≠ 0) (enA : nA = x - xi)
    (enB : nB = 1 - x - xi - eta) (ent : nt = 1 + d + 2 * xi + eta) :
    deriv (fun xi ↦ 4 * log (4 * xi) - log (x - xi) - log (1 - x - xi - eta) + 2 * log (q / (1 + d + 2 * xi + eta))) xi = 4 / xi + 1 / nA + 1 / nB - 4 / nt := by
  subst ent enB enA
  have hder : HasDerivAt (fun xi ↦ 4 * log (4 * xi) - log (x - xi) - log (1 - x - xi - eta) + 2 * log (q / (1 + d + 2 * xi + eta))) _ xi :=
    ((((((hasDerivAt_id' _).const_mul 4).log (by positivity)).const_mul 4).fun_sub (((hasDerivAt_id' _).const_sub x).log (by positivity))).fun_sub ((((hasDerivAt_id' _).const_sub (1 - x)).sub_const eta).log (by positivity))).fun_add ((((hasDerivAt_const _ q).fun_div ((((hasDerivAt_id' _).const_mul 2).const_add (1 + d)).add_const eta) (by positivity)).log (by positivity)).const_mul 2)
  rw [hder.deriv]
  field_simp
  ring

/-- At fixed feed and SiC amount xi, the derivative of ln Q₁ with respect to the carbon amount eta is 1/nB − 2/nt. -/
theorem sic_log_quotient_deriv_carbon_extent (x xi eta d q nB nt : ℝ) (hx : 0 < x) (hxi : 0 < xi) (heta : 0 < eta) (hd : 0 < d)
    (hq : 0 < q) (hne : nB ≠ 0) (enB : nB = 1 - x - xi - eta)
    (ent : nt = 1 + d + 2 * xi + eta) :
    deriv (fun eta ↦ 4 * log (4 * xi) - log (x - xi) - log (1 - x - xi - eta) + 2 * log (q / (1 + d + 2 * xi + eta))) eta = 1 / nB - 2 / nt := by
  subst ent enB
  have hder : HasDerivAt (fun eta ↦ 4 * log (4 * xi) - log (x - xi) - log (1 - x - xi - eta) + 2 * log (q / (1 + d + 2 * xi + eta))) _ eta :=
    ((((hasDerivAt_id' _).const_sub (1 - x - xi)).log (by positivity)).const_sub (4 * log (4 * xi) - log (x - xi))).fun_add ((((hasDerivAt_const _ q).fun_div ((hasDerivAt_id' _).const_add (1 + d + 2 * xi)) (by positivity)).log (by positivity)).const_mul 2)
  rw [hder.deriv]
  field_simp
  ring

/-- At fixed feed and carbon amount eta, the derivative of ln Q₂ with respect to the SiC amount xi is 1/nB − 2/nt. -/
theorem carbon_log_quotient_deriv_sic_extent (x xi eta d dH q nB nt : ℝ) (hx : 0 < x) (hxi : 0 < xi) (heta : 0 < eta) (hd : 0 < d)
    (hdH : 0 < dH) (hq : 0 < q) (hne : nB ≠ 0) (enB : nB = 1 - x - xi - eta)
    (ent : nt = 1 + d + 2 * xi + eta) :
    deriv (fun xi ↦ 2 * log (dH + 2 * eta) - log (1 - x - xi - eta) + log (q / (1 + d + 2 * xi + eta))) xi = 1 / nB - 2 / nt := by
  subst ent enB
  have hder : HasDerivAt (fun xi ↦ 2 * log (dH + 2 * eta) - log (1 - x - xi - eta) + log (q / (1 + d + 2 * xi + eta))) _ xi :=
    (((((hasDerivAt_id' _).const_sub (1 - x)).sub_const eta).log (by positivity)).const_sub (2 * log (dH + 2 * eta))).fun_add (((hasDerivAt_const _ q).fun_div ((((hasDerivAt_id' _).const_mul 2).const_add (1 + d)).add_const eta) (by positivity)).log (by positivity))
  rw [hder.deriv]
  field_simp
  ring

/-- At fixed feed and SiC amount xi, the derivative of ln Q₂ with respect to the carbon amount eta is 4/nH + 1/nB − 1/nt. -/
theorem carbon_log_quotient_deriv_carbon_extent (x xi eta d dH q nB nH nt : ℝ) (hx : 0 < x) (hxi : 0 < xi) (heta : 0 < eta) (hd : 0 < d)
    (hdH : 0 < dH) (hq : 0 < q) (hne : nB ≠ 0) (enB : nB = 1 - x - xi - eta)
    (enH : nH = dH + 2 * eta) (ent : nt = 1 + d + 2 * xi + eta) :
    deriv (fun eta ↦ 2 * log (dH + 2 * eta) - log (1 - x - xi - eta) + log (q / (1 + d + 2 * xi + eta))) eta = 4 / nH + 1 / nB - 1 / nt := by
  subst ent enH enB
  have hder : HasDerivAt (fun eta ↦ 2 * log (dH + 2 * eta) - log (1 - x - xi - eta) + log (q / (1 + d + 2 * xi + eta))) _ eta :=
    ((((((hasDerivAt_id' _).const_mul 2).const_add dH).log (by positivity)).const_mul 2).fun_sub (((hasDerivAt_id' _).const_sub (1 - x - xi)).log (by positivity))).fun_add (((hasDerivAt_const _ q).fun_div ((hasDerivAt_id' _).const_add (1 + d + 2 * xi)) (by positivity)).log (by positivity))
  rw [hder.deriv]
  field_simp
  ring

/-- At fixed extents xi and eta, minus the derivative of ln Q₁ with respect to the SiCl₄ feed x is 1/nA − 1/nB. -/
theorem neg_sic_log_quotient_deriv_feed (x xi eta d q nA nB : ℝ) (hx : 0 < x) (hxi : 0 < xi) (heta : 0 < eta) (hd : 0 < d)
    (hq : 0 < q) (hne : nA ≠ 0) (hne1 : nB ≠ 0) (enA : nA = x - xi)
    (enB : nB = 1 - x - xi - eta) :
    -deriv (fun x ↦ 4 * log (4 * xi) - log (x - xi) - log (1 - x - xi - eta) + 2 * log (q / (1 + d + 2 * xi + eta))) x = 1 / nA - 1 / nB := by
  subst enB enA
  have hder : HasDerivAt (fun x ↦ 4 * log (4 * xi) - log (x - xi) - log (1 - x - xi - eta) + 2 * log (q / (1 + d + 2 * xi + eta))) _ x :=
    (((((hasDerivAt_id' _).sub_const xi).log (by positivity)).const_sub (4 * log (4 * xi))).fun_sub (((((hasDerivAt_id' _).const_sub 1).sub_const xi).sub_const eta).log (by positivity))).add_const (2 * log (q / (1 + d + 2 * xi + eta)))
  rw [hder.deriv]
  ring

/-- At fixed extents xi and eta, minus the derivative of ln Q₂ with respect to the SiCl₄ feed x is −1/nB. -/
theorem neg_carbon_log_quotient_deriv_feed (x xi eta d dH q nB : ℝ) (hx : 0 < x) (hxi : 0 < xi) (heta : 0 < eta) (hd : 0 < d)
    (hdH : 0 < dH) (hq : 0 < q) (hne : nB ≠ 0) (enB : nB = 1 - x - xi - eta) :
    -deriv (fun x ↦ 2 * log (dH + 2 * eta) - log (1 - x - xi - eta) + log (q / (1 + d + 2 * xi + eta))) x = (-1) / nB := by
  subst enB
  have hder : HasDerivAt (fun x ↦ 2 * log (dH + 2 * eta) - log (1 - x - xi - eta) + log (q / (1 + d + 2 * xi + eta))) _ x :=
    ((((((hasDerivAt_id' _).const_sub 1).sub_const xi).sub_const eta).log (by positivity)).const_sub (2 * log (dH + 2 * eta))).add_const (log (q / (1 + d + 2 * xi + eta)))
  rw [hder.deriv]
  ring

/-- At the feed x = 1/2 with an inert diluent and no hydrogen fed, so that nH = 2·eta, the expression 1 − (nA + nB)/nt − 4(nA − nB)/nH, the numerator of the yield slope, equals −1 − (nA + nB)/nt. -/
theorem slope_numerator_at_equimolar_feed_with_inert_diluent (xi eta d : ℝ) (hxi : 0 < xi) (heta : 0 < eta) (hd : 0 < d) (hne : 0 + 2 * eta ≠ 0) :
    1 - (1 / 2 - xi + (1 - 1 / 2 - xi - eta)) / (1 + d + 2 * xi + eta) - 4 * (1 / 2 - xi - (1 - 1 / 2 - xi - eta)) / (0 + 2 * eta) = (-1) - (1 / 2 - xi + (1 - 1 / 2 - xi - eta)) / (1 + d + 2 * xi + eta) := by
  field_simp
  ring

end FeedDependenceOfTheEquilibriumSic
